import Mathlib

/-!
# Leakage through a tapered via liner: identities for the exponent and its first correction

A cylindrical via's liner has thickness t = tbs + ms·z at height z, with floor thickness tbs, slope ms > 0 and top-to-floor thickness ratio rs. The voltage V across it is uniform, the field is V/t, and the leakage current density is J₀·exp(G/t), where G = gV and J₀, g are positive constants.

Define ee = tbs/G and the leaking length ℓ = tbs²/(G·ms). Then y = z/ℓ is the scaled height, s = G/tbs − G/t is the exponent's fall from its floor value, and x = ee·s. The sidewall current is proportional to the integral of exp(−s)/(1 − x)² over s. For small ee and ℓ far below the via depth, it is approximated by the short formula I₀ = π·d·ℓ·J₀·exp(u), with via diameter d and floor exponent u = G/tbs. As V varies, I₀ is proportional to exp(u)/u.
-/

open Real

namespace LeakageThroughATaperedViaLiner

/-- At scaled height y > 0, the exponent G/t equals its tangent at the floor, G/tbs − y, plus the term ee·y²/(1 + ee·y), where ee = tbs/G. -/
theorem exponent_eq_tangent_add_remainder (y G tbs ms : ℝ) (hy : 0 < y) (hG : 0 < G) (htbs : 0 < tbs) (hms : 0 < ms) :
    G / (tbs + ms * (tbs ^ 2 / (G * ms)) * y) = G / tbs - y + tbs / G * y ^ 2 / (1 + tbs / G * y) := by
  field_simp
  ring

/-- At the scaled height y = s/(1 − ee·s), the fall of the exponent, y/(1 + ee·y), equals s, provided the denominators are nonzero. -/
theorem exponent_fall_inverts_scaled_height (s ee : ℝ) (hs : 0 < s) (hee : 0 < ee) (hne : 1 + ee * (s / (1 - ee * s)) ≠ 0)
    (hne1 : 1 - ee * s ≠ 0) :
    s / (1 - ee * s) / (1 + ee * (s / (1 - ee * s))) = s := by
  grind

/-- The derivative of the scaled height y = s/(1 − ee·s) with respect to s is 1/(1 − ee·s)², where 1 − ee·s ≠ 0. -/
theorem deriv_scaled_height_wrt_exponent_fall (s ee : ℝ) (hs : 0 < s) (hee : 0 < ee) (hne : 1 - ee * s ≠ 0)
    (hne1 : (1 - ee * s) ^ 2 ≠ 0) :
    deriv (fun s ↦ s / (1 - ee * s)) s = 1 / (1 - ee * s) ^ 2 := by
  have hder : HasDerivAt (fun s ↦ s / (1 - ee * s)) _ s :=
    (hasDerivAt_id' _).fun_div (((hasDerivAt_id' _).const_mul ee).const_sub 1) hne
  rw [hder.deriv]
  ring

/-- At the top of the wall, where y = (rs − 1)/ee, the fall of the exponent, y/(1 + ee·y), equals (1 − 1/rs)/ee. -/
theorem exponent_fall_at_top (ee rs : ℝ) (hee : 0 < ee) (hrs : 0 < rs) (hne : 1 + ee * ((rs - 1) / ee) ≠ 0) :
    (rs - 1) / ee / (1 + ee * ((rs - 1) / ee)) = (1 - 1 / rs) / ee := by
  grind

/-- For positive x ≠ 1, the factor 1/(1 − x)² in the current integral equals 1 + 2x + x²·q(x), with the remainder coefficient q(x) = 2/(1 − x) + 1/(1 − x)². -/
theorem jacobian_eq_first_order_add_remainder (x : ℝ) (hx : 0 < x) (hne : (1 - x) ^ 2 ≠ 0) (hne1 : 1 - x ≠ 0) :
    1 / (1 - x) ^ 2 = 1 + 2 * x + x ^ 2 * (2 / (1 - x) + 1 / (1 - x) ^ 2) := by
  field_simp
  ring

/-- At the top of the wall, where x = 1 − 1/rs, the remainder coefficient q(x) = 2/(1 − x) + 1/(1 − x)² equals rs² + 2·rs. -/
theorem remainder_coefficient_at_top (rs : ℝ) (hrs : 0 < rs) (hne : 1 - (1 - 1 / rs) ≠ 0) (hne1 : (1 - (1 - 1 / rs)) ^ 2 ≠ 0) :
    2 / (1 - (1 - 1 / rs)) + 1 / (1 - (1 - 1 / rs)) ^ 2 = rs ^ 2 + 2 * rs := by
  field_simp
  ring

/-- For u > 0, u times the derivative of ln(exp(u)/u) with respect to u equals u − 1. With u proportional to V, this is the slope d ln I₀/d ln V of the short formula. -/
theorem short_formula_log_log_slope (u : ℝ) (hu : 0 < u) :
    u * deriv (fun u ↦ log (exp u / u)) u = u - 1 := by
  have hder : HasDerivAt (fun u ↦ log (exp u / u)) _ u :=
    ((hasDerivAt_id' _).exp.fun_div (hasDerivAt_id' _) (by positivity)).log (by positivity)
  rw [hder.deriv]
  field_simp

end LeakageThroughATaperedViaLiner
